import Mathlib

/-!
# Coulomb repulsion of two electrons in s orbitals

Two electrons move around a fixed point nucleus of charge z > 0 (z = 3 for Li⁺), in atomic units. The orbital φ = √(z³/π) exp(−zr) is a 1s orbital. With x and y the electrons' radii multiplied by 2z, the angular average of 1/r₁₂ is 2z/max(x,y). Repulsion integrals then follow from

G(u,v) = ∫∫ x²y² exp(−ux − vy)/[4 max(x,y)] dx dy,

with x and y from 0 to ∞ and exponents u, v > 0. The region y > x contributes (u + 4v)/[2v²(u + v)⁴], and the region x > y contributes the same with u and v exchanged. These integrated values are taken as given. Gen denotes the closed form of G(u,v), and v00 = 2z·G(1,1) is the Coulomb repulsion (φφ|φφ), in hartree, of two electrons in φ.
-/

open Real

namespace CoulombRepulsionOfTwoElectronsIn

/-- For positive exponents u and v, the contributions of the regions y > x and x > y to the radial repulsion integral add up to Gen = (u² + 3uv + v²)/[2u²v²(u + v)³]. -/
theorem radial_region_contributions_sum_to_closed_form (u v Gen : ℝ) (hu : 0 < u) (hv : 0 < v)
    (eGen : Gen = (u ^ 2 + 3 * u * v + v ^ 2) / (2 * u ^ 2 * v ^ 2 * (u + v) ^ 3)) :
    (u + 4 * v) / (2 * v ^ 2 * (u + v) ^ 4) + (v + 4 * u) / (2 * u ^ 2 * (u + v) ^ 4) = Gen := by
  subst eGen
  field_simp
  ring

/-- The Coulomb repulsion v00 of two electrons in the 1s orbital, given as 2z times the closed form of G at u = v = 1, equals 5z/8. -/
theorem repulsion_1s_eq_five_eighths_nuclear_charge (z v00 : ℝ) (hz : 0 < z)
    (ev00 : v00 = 2 * z * ((1 ^ 2 + 3 * 1 * 1 + 1 ^ 2) / (2 * 1 ^ 2 * 1 ^ 2 * (1 + 1) ^ 3))) :
    v00 = 5 * z / 8 := by
  subst ev00
  ring

end CoulombRepulsionOfTwoElectronsIn
